import Mathlib

/-!
# Star-triangle replacement in bond percolation

In bond percolation, each bond of a lattice is open or closed independently of the others. A triangle of the triangular lattice with corners 1, 2, 3 is compared with a star, in which a new central site has one arm to each corner. The symbols p1, p2, p3 are the open probabilities of the triangle's sides opposite corners 1, 2, 3. The symbols r1, r2, r3 are the open probabilities of the star's arms to corners 1, 2, 3, which are bonds of a honeycomb lattice. The arm probabilities are chosen as duality supplies them: r1 = 1 − p1, r2 = 1 − p2, r3 = 1 − p3. Corners are joined when a path of open bonds within the triangle or star connects them.
-/

open Real

namespace StarTriangleReplacementInBondPercolation

/-- The probability that all three corners are joined in the triangle, minus the same probability for the star with arm probabilities 1 − p1, 1 − p2, 1 − p3, equals p1 + p2 + p3 − p1 p2 p3 − 1. -/
theorem triangle_sub_star_prob_all_corners_joined (p1 p2 p3 : ℝ) (hp1 : 0 < p1) (hp2 : 0 < p2) (hp3 : 0 < p3) :
    p1 * p2 + p2 * p3 + p3 * p1 - 2 * p1 * p2 * p3 - (1 - p1) * (1 - p2) * (1 - p3) = p1 + p2 + p3 - p1 * p2 * p3 - 1 := by
  ring

/-- With each side probability written as one minus the corresponding arm probability, the expression p1 + p2 + p3 − p1 p2 p3 − 1 becomes 1 − (r1 r2 + r2 r3 + r3 r1) + r1 r2 r3. -/
theorem triangle_star_difference_in_arm_probabilities (r1 r2 r3 : ℝ) (hr1 : 0 < r1) (hr2 : 0 < r2) (hr3 : 0 < r3) :
    1 - r1 + (1 - r2) + (1 - r3) - (1 - r1) * (1 - r2) * (1 - r3) - 1 = 1 - (r1 * r2 + r2 * r3 + r3 * r1) + r1 * r2 * r3 := by
  ring

end StarTriangleReplacementInBondPercolation
